import Mathlib

/-!
# Ratcheting shear of a metal film under cyclic temperature

An elastic–perfectly plastic von Mises film (yield strength Ys, biaxial modulus Ms), bonded to a thick substrate, carries equal-biaxial stress sg and steady shear tt; fb is the equivalent stress. Temperature cycles impose a small mismatch strain es (expansion-coefficient difference times temperature range). Define x = √3·tt/Ys, r = 1−x and th = Ms·es/(2·Ys). For 0 < x < 1 and x²+th² > 1, the plastic shear per cycle is (8√3·Ys/Ms)·gf, with gf = x·(th/√(1−x²)−1). For th > 1, xs2 is the square of the crossover value of x, where gf is twice its linear term (th−1)·x; there √(1−x²) = th/(2·th−1).

In a shear-lag model, an elastic cap on the film is anchored at positions xi = 0 and xi = Wd. Here Kp is the cap's plane-strain modulus times its thickness, tt the traction on its top, and tt·xi·(Wd−xi)/(2·Kp) its final displacement.
-/

open Real

namespace RatchetingShearOfAMetalFilm

/-- For an equal-biaxial stress sg combined with a shear tt, the squared von Mises equivalent stress is sg² + 3·tt². -/
theorem von_mises_stress_sq_of_biaxial_stress_and_shear (sg tt fb : ℝ) (htt : 0 < tt)
    (efb : fb = √((sg ^ 2 + sg ^ 2 + (sg - sg) ^ 2) / 2 + 3 * tt ^ 2)) :
    fb ^ 2 = sg ^ 2 + 3 * tt ^ 2 := by
  subst efb
  rw [Real.sq_sqrt (by positivity)]
  ring

/-- The squared normalized crossover shear, 1 − (th/(2·th − 1))², equals (th − 1)(3·th − 1)/(2·th − 1)². -/
theorem crossover_shear_sq_closed_form (th xs2 : ℝ) (hth : 0 < th) (hne : (2 * th - 1) ^ 2 ≠ 0) (hne1 : 2 * th - 1 ≠ 0)
    (exs2 : xs2 = (th - 1) * (3 * th - 1) / (2 * th - 1) ^ 2) :
    1 - (th / (2 * th - 1)) ^ 2 = xs2 := by
  subst exs2
  grind

/-- The term (8√3·Ys/Ms)·th/√(2r) of the shear per cycle, which diverges at the collapse x = 1, has the square 24·es²/r, independent of yield strength and modulus. -/
theorem divergent_term_near_collapse_sq (r Ys Ms es : ℝ) (hr : 0 < r) (hYs : 0 < Ys) (hMs : 0 < Ms) (hes : 0 < es) :
    (8 * √3 * Ys / Ms * (Ms * es / (2 * Ys)) / √(2 * r)) ^ 2 = 24 * es ^ 2 / r := by
  grind

/-- The normalized shear per cycle gf equals its rigid-plastic value th·x/√(1 − x²) times the elastic correction factor 1 − √(1 − x²)/th. -/
theorem ratchet_shear_eq_rigid_plastic_value_times_elastic_factor (th x gf : ℝ) (hth : 0 < th) (hx : 0 < x) (hne : √(1 - x ^ 2) ≠ 0)
    (egf : gf = x * (th / √(1 - x ^ 2) - 1)) :
    gf = th * x / √(1 - x ^ 2) * (1 - √(1 - x ^ 2) / th) := by
  subst egf
  field_simp

/-- For the parabolic cap displacement tt·xi·(Wd − xi)/(2·Kp), the added tensile force per unit length at the anchor xi = 0, which is Kp times the displacement gradient there, equals tt·Wd/2. -/
theorem cap_edge_force_eq_half_total_traction (tt Wd Kp : ℝ) (htt : 0 < tt) (hWd : 0 < Wd) (hKp : 0 < Kp) :
    Kp * deriv (fun xi ↦ tt * xi * (Wd - xi) / (2 * Kp)) 0 = tt * Wd / 2 := by
  have hder : HasDerivAt (fun xi ↦ tt * xi * (Wd - xi) / (2 * Kp)) _ 0 :=
    (((hasDerivAt_id' _).const_mul tt).fun_mul ((hasDerivAt_id' _).const_sub Wd)).div_const (2 * Kp)
  rw [hder.deriv]
  field_simp
  ring

end RatchetingShearOfAMetalFilm
